import Mathlib

/-!
# Second sound in a drifting phonon gas

In a homogeneous, isotropic Debye crystal, fast normal scattering gives all phonon branches one temperature and one drift velocity. Energy and crystal momentum are conserved, and the departures from rest at temperature T0 are small.

For a phonon of energy ε and wave vector k, x is ε/(k_B·T0), a is ħk·u/ε with drift velocity u, and b is θ/T0 with temperature change θ. The factor s scales drift and temperature change together.

For the plane wave, q is the wave number, z the position along the direction of travel and t the time. Ch is the heat capacity per volume summed over the branches, and Dh is the sum of each branch's heat capacity per volume divided by its squared sound speed. The wave speed is √(Ch/(3·Dh)). The cosine is θ with unit amplitude, and 3·√(Ch/(3·Dh))·θ/T0 is the drift velocity along z.
-/

open Real

namespace SecondSoundInADriftingPhonon

/-- The derivative of the phonon occupation with respect to the common scale s of drift and temperature change, taken at s = 0, is eˣ/(eˣ − 1)² · x · (a + b). -/
theorem phonon_occupation_first_order_response (x a b : ℝ) (hx : 0 < x) (ha : 0 < a) (hb : 0 < b)
    (hne : exp (x * (1 - 0 * a) / (1 + 0 * b)) - 1 ≠ 0) (hne1 : 1 + 0 * b ≠ 0)
    (hne2 : (exp x - 1) ^ 2 ≠ 0) :
    deriv (fun s ↦ 1 / (exp (x * (1 - s * a) / (1 + s * b)) - 1)) 0 = exp x / (exp x - 1) ^ 2 * x * (a + b) := by
  have hder : HasDerivAt (fun s ↦ 1 / (exp (x * (1 - s * a) / (1 + s * b)) - 1)) _ 0 :=
    (hasDerivAt_const _ 1).fun_div ((((((hasDerivAt_id' _).mul_const a).const_sub 1).const_mul x).fun_div (((hasDerivAt_id' _).mul_const b).const_add 1) (by positivity)).exp.sub_const 1) (by positivity)
  rw [hder.deriv]
  ring

/-- For the plane temperature wave and its accompanying drift, the heat capacity times the time derivative of the temperature change equals −Ch·T0/3 times the derivative of the drift velocity along z. -/
theorem plane_wave_satisfies_energy_balance (q z t Ch Dh T0 : ℝ) (hq : 0 < q) (hz : 0 < z) (ht : 0 < t) (hCh : 0 < Ch) (hDh : 0 < Dh)
    (hT0 : 0 < T0) :
    Ch * deriv (fun t ↦ cos (q * (z - √(Ch / (3 * Dh)) * t))) t = (-Ch) * T0 / 3 * deriv (fun z ↦ 3 * √(Ch / (3 * Dh)) * cos (q * (z - √(Ch / (3 * Dh)) * t)) / T0) z := by
  have hder1 : HasDerivAt (fun t ↦ cos (q * (z - √(Ch / (3 * Dh)) * t))) _ t :=
    ((((hasDerivAt_id' _).const_mul (√(Ch / (3 * Dh)))).const_sub z).const_mul q).cos
  have hder2 : HasDerivAt (fun z ↦ 3 * √(Ch / (3 * Dh)) * cos (q * (z - √(Ch / (3 * Dh)) * t)) / T0) _ z :=
    ((((hasDerivAt_id' _).sub_const (√(Ch / (3 * Dh)) * t)).const_mul q).cos.const_mul (3 * √(Ch / (3 * Dh)))).div_const T0
  rw [hder1.deriv, hder2.deriv]
  field_simp

end SecondSoundInADriftingPhonon
